import Mathlib

/-!
# Flattening the seed-end net doping of a counter-doped silicon crystal

A silicon crystal grows from a well-mixed melt containing a donor (phosphorus) and a compensating acceptor (aluminium). Solid and melt have equal density, solute is conserved, and nothing diffuses in the solid. Each step freezes a fraction x of the remaining melt into a uniform slice. Its concentrations are those of the melt before the step times constant segregation coefficients: ka for the donor, kb for the acceptor. Ca and Cb are the donor and acceptor concentrations in the first slice (the seed end); only in the solute balance is Ca the donor's melt concentration before the step. Net doping is donor minus acceptor concentration, with seed-end value N₀. The flattening ratio is Cb/Ca = (1−ka)/(1−kb); for ka ≠ kb it gives Ca/N₀ = (1−kb)/(ka−kb) and Cb/N₀ = (1−ka)/(ka−kb). dl is a relative overdose of acceptor.
-/

open Real

namespace FlatteningTheSeedEndNetDoping

/-- Per unit volume of melt before the step, the donor frozen into the slice and the donor left in the melt add up to the original melt concentration Ca when the step multiplies the melt concentration by 1 + x(1−ka)/(1−x). -/
theorem solute_balance_in_one_freezing_step (x ka Ca : ℝ) (hx : 0 < x) (hka : 0 < ka) (hCa : 0 < Ca) (hne : 1 - x ≠ 0) :
    x * ka * Ca + (1 - x) * Ca * (1 + x * (1 - ka) / (1 - x)) = Ca := by
  field_simp
  ring

/-- The factor (1−x·ka)/(1−x) by which one step multiplies the donor concentration equals 1 plus the relative change (x/(1−x))·(1−ka). -/
theorem concentration_factor_per_step_eq_one_add_relative_change (x ka : ℝ) (hx : 0 < x) (hka : 0 < ka) (hne : 1 - x ≠ 0) :
    (1 - x * ka) / (1 - x) = 1 + x / (1 - x) * (1 - ka) := by
  field_simp
  ring

/-- The net doping of the second slice minus that of the first equals x/(1−x) times (1−ka)·Ca − (1−kb)·Cb. -/
theorem net_doping_difference_of_first_two_slices (x ka kb Ca Cb : ℝ) (hx : 0 < x) (hka : 0 < ka) (hkb : 0 < kb) (hCa : 0 < Ca)
    (hCb : 0 < Cb) (hne : 1 - x ≠ 0) :
    Ca * (1 - x * ka) / (1 - x) - Cb * (1 - x * kb) / (1 - x) - (Ca - Cb) = x / (1 - x) * ((1 - ka) * Ca - (1 - kb) * Cb) := by
  field_simp
  ring

/-- At the flattening ratio, the seed-end net doping equals Ca·(ka−kb)/(1−kb). -/
theorem seed_end_net_doping_at_flattening_ratio (ka kb Ca : ℝ) (hka : 0 < ka) (hkb : 0 < kb) (hCa : 0 < Ca) (hne : 1 - kb ≠ 0) :
    Ca - Ca * (1 - ka) / (1 - kb) = Ca * (ka - kb) / (1 - kb) := by
  field_simp
  ring

/-- At the flattening ratio with ka ≠ kb, the net doping of the second slice divided by N₀ equals 1, whatever the fraction x frozen per step. -/
theorem second_slice_net_doping_equals_seed_end_value (x ka kb : ℝ) (hx : 0 < x) (hka : 0 < ka) (hkb : 0 < kb) (hne : ka - kb ≠ 0)
    (hne1 : 1 - x ≠ 0) :
    ((1 - kb) * (1 - x * ka) / (1 - x) - (1 - ka) * (1 - x * kb) / (1 - x)) / (ka - kb) = 1 := by
  field_simp
  ring

/-- At the flattening ratio with ka ≠ kb, the net doping of the third slice divided by N₀ equals 1 − (x/(1−x))²·(1−ka)·(1−kb). -/
theorem third_slice_net_doping_at_flattening_ratio (x ka kb : ℝ) (hx : 0 < x) (hka : 0 < ka) (hkb : 0 < kb) (hne : ka - kb ≠ 0)
    (hne1 : 1 - x ≠ 0) :
    ((1 - kb) * ((1 - x * ka) / (1 - x)) ^ 2 - (1 - ka) * ((1 - x * kb) / (1 - x)) ^ 2) / (ka - kb) = 1 - (x / (1 - x)) ^ 2 * (1 - ka) * (1 - kb) := by
  field_simp
  ring

/-- Starting from the flattening ratio with ka ≠ kb, multiplying the acceptor content by 1 + dl at fixed donor content changes the seed-end net doping by the relative amount −dl·(1−ka)/(ka−kb). -/
theorem relative_net_doping_change_from_acceptor_overdose (ka kb dl : ℝ) (hka : 0 < ka) (hkb : 0 < kb) (hdl : 0 < dl) (hne : ka - kb ≠ 0) :
    (1 - kb - (1 + dl) * (1 - ka)) / (ka - kb) - 1 = (-dl) * (1 - ka) / (ka - kb) := by
  field_simp
  ring

end FlatteningTheSeedEndNetDoping
